import Mathlib

/-!
# Sensitivity of the minimum oxide thickness to service time and cell size

An oxide film of area S consists of cubic cells of edge a, stacked in N = S/a² columns. Each cell is independently defective with probability (time/τ)^α, where α > 0 and τ is a time constant. The film breaks down once a whole column is defective. The failure probability at service time tₛ < τ must not exceed the target f, with 0 < f < 1.

With r = tₛ/τ and L = ln(1/r), this requires a thickness of at least d_min = a·ln(1/q)/(αL), where q = 1−(1−f)^(1/N). A sufficient thickness, approximating d_min for small f, is d₀ = aΛ/(αL), with Λ = ln(S/(a²f)).

The theorems differentiate 1/L, which is d_min up to a factor independent of r, and aΛ, which is αL·d₀. N is treated as continuous, and log denotes the natural logarithm.
-/

open Real

namespace SensitivityOfTheMinimumOxideThickness

/-- For r > 0 with L = ln(1/r) ≠ 0, the factor 1/L, which carries the service-time dependence of the minimum thickness, has logarithmic sensitivity r·d ln(1/L)/dr = 1/L. -/
theorem log_sensitivity_to_service_time (r : ℝ) (hr : 0 < r) (hne : log (1 / r) ≠ 0) :
    r * deriv (fun r ↦ log (1 / log (1 / r))) r = 1 / log (1 / r) := by
  have hder : HasDerivAt (fun r ↦ log (1 / log (1 / r))) _ r :=
    ((hasDerivAt_const _ 1).fun_div (((hasDerivAt_const _ 1).fun_div (hasDerivAt_id' _) (by positivity)).log (by positivity)) hne).log (by positivity)
  rw [hder.deriv]
  field_simp
  ring

/-- For positive cell edge a and fixed positive area S and target f, the scaled sufficient thickness aΛ, with Λ = ln(S/(a²f)), satisfies a·d(aΛ)/da = a(Λ − 2). -/
theorem scaled_thickness_derivative_in_cell_size (a S f : ℝ) (ha : 0 < a) (hS : 0 < S) (hf : 0 < f) :
    a * deriv (fun a ↦ a * log (S / (a ^ 2 * f))) a = a * (log (S / (a ^ 2 * f)) - 2) := by
  have hder : HasDerivAt (fun a ↦ a * log (S / (a ^ 2 * f))) _ a :=
    (hasDerivAt_id' _).fun_mul (((hasDerivAt_const _ S).fun_div (((hasDerivAt_id' _).fun_pow 2).mul_const f) (by positivity)).log (by positivity))
  rw [hder.deriv]
  field_simp
  ring

end SensitivityOfTheMinimumOxideThickness
